import Mathlib

/-!
# Purge time between deposition and etching on fluorinated HfO₂: desorption, mass balance and etch rate

Fluorinated HfO₂ undergoes cycles of chloroaluminium precursor dose, purge, HF dose and purge. Per area, the precursor removes ee metal atoms proportionally from a well-mixed fluoride layer and leaves ss adsorbed Al atoms, which desorb with first-order rate constant kk during purge time tt. HF fixes rr of them as AlF₃. Oxide fluorination replenishes any layer deficit; any surplus is buried. At the critical purge time t_c, rr = ee. The formula-unit masses of AlF₃, HfF₄ and HfO₂ are ma, mf and mo.

For the temperature dependence, fixing is instantaneous and kk = nn0·exp(−EE/TT), with temperature TT, prefactor nn0 and EE the activation energy divided by Boltzmann's constant; bb = ln(ss/ee), nn0 and EE are temperature-independent.

For the etch rate, uu = kk·(tt − t_c) and instead bb = kk·(t_c + t₀), where t₀ is the other three steps' total duration.
-/

open Real

namespace PurgeTimeBetweenDepositionAndEtching

/-- The adsorbed amount ss·exp(−kk·tt) has a time derivative equal to −kk times that amount. -/
theorem adsorbed_amount_satisfies_first_order_desorption (kk ss tt : ℝ) (hkk : 0 < kk) (hss : 0 < ss) (htt : 0 < tt) :
    deriv (fun tt ↦ ss * exp ((-kk) * tt)) tt = (-kk) * ss * exp ((-kk) * tt) := by
  have hder : HasDerivAt (fun tt ↦ ss * exp ((-kk) * tt)) _ tt :=
    ((hasDerivAt_id' _).const_mul (-kk)).exp.const_mul ss
  rw [hder.deriv]
  ring

/-- Adding rr units of AlF₃, removing ee fluoride units of Al fraction rr/ee and converting ee − rr units of HfO₂ into HfF₄, as in a steady-state cycle with rr ≤ ee, changes the mass per area by (rr − ee)·mo. -/
theorem steady_mass_change_long_purge (ee rr ma mf mo : ℝ) (hee : 0 < ee) (hrr : 0 < rr) (hma : 0 < ma) (hmf : 0 < mf)
    (hmo : 0 < mo) :
    rr * ma - ee * (rr / ee * ma + (1 - rr / ee) * mf) + (ee - rr) * (mf - mo) = (rr - ee) * mo := by
  field_simp
  ring

/-- Adding rr units of AlF₃ and removing ee fluoride units of Al fraction 1 with no oxide converted, as in a steady-state cycle with rr ≥ ee, changes the mass per area by (rr − ee)·ma. -/
theorem steady_mass_change_short_purge (ee rr ma mf mo : ℝ) (hee : 0 < ee) (hrr : 0 < rr) (hma : 0 < ma) (hmf : 0 < mf)
    (hmo : 0 < mo) :
    rr * ma - ee * (1 * ma + (1 - 1) * mf) + (rr - rr) * (mf - mo) = (rr - ee) * ma := by
  ring

/-- Adding rr units of AlF₃, removing ee units of pure HfF₄ and converting ee − rr units of HfO₂ into HfF₄, as in the first cycle with rr ≤ ee, changes the mass per area by −rr·(mf − ma) − (ee − rr)·mo. -/
theorem first_cycle_mass_change_long_purge (ee rr ma mf mo : ℝ) (hee : 0 < ee) (hrr : 0 < rr) (hma : 0 < ma) (hmf : 0 < mf)
    (hmo : 0 < mo) :
    rr * ma - ee * (0 * ma + (1 - 0) * mf) + (ee - rr) * (mf - mo) = (-rr) * (mf - ma) - (ee - rr) * mo := by
  ring

/-- The logarithm of the critical purge time (bb/nn0)·exp(EE/TT), with bb = ln(ss/ee) > 0, has the derivative −EE/TT² with respect to the temperature TT. -/
theorem temperature_derivative_of_log_critical_purge_time (bb nn0 EE TT : ℝ) (hbb : 0 < bb) (hnn0 : 0 < nn0) (hEE : 0 < EE) (hTT : 0 < TT) :
    deriv (fun TT ↦ log (bb / nn0 * exp (EE / TT))) TT = (-EE) / TT ^ 2 := by
  have hder : HasDerivAt (fun TT ↦ log (bb / nn0 * exp (EE / TT))) _ TT :=
    (((hasDerivAt_const _ EE).fun_div (hasDerivAt_id' _) (by positivity)).exp.const_mul (bb / nn0)).log (by positivity)
  rw [hder.deriv]
  field_simp
  ring

/-- For positive uu and bb, the expression (1 − exp(−uu))/(uu + bb) has the derivative exp(−uu)·(1 + uu + bb − exp(uu))/(uu + bb)² with respect to uu. This expression is the steady-state mean etch rate in units of kk·ee/ρ, where ρ is the number of Hf atoms per volume of oxide. -/
theorem derivative_of_reduced_mean_etch_rate (uu bb : ℝ) (huu : 0 < uu) (hbb : 0 < bb) :
    deriv (fun uu ↦ (1 - exp (-uu)) / (uu + bb)) uu = exp (-uu) * (1 + uu + bb - exp uu) / (uu + bb) ^ 2 := by
  have hder : HasDerivAt (fun uu ↦ (1 - exp (-uu)) / (uu + bb)) _ uu :=
    ((hasDerivAt_id' _).fun_neg.exp.const_sub 1).fun_div ((hasDerivAt_id' _).add_const bb) (by positivity)
  rw [hder.deriv]
  simp only [Real.exp_add, Real.exp_sub, Real.exp_neg]
  field_simp
  ring

end PurgeTimeBetweenDepositionAndEtching
